import Mathlib

/-!
# Derivatives of the density of isolated etch pits

A selective etch turns every threading dislocation in a crystal into one circular pit. All pits have the same radius r at the surface, and their centres are placed independently and with uniform probability. The mean number of centres per area is n, the true defect density. A pit is isolated if its disc shares no area with any other disc, which requires that no other centre lies within 2r of its own. In this model the mean number of isolated pits per area is n·exp(−4πr²n). This expression is taken as given here and differentiated, first with respect to n and then with respect to r.
-/

open Real

namespace DerivativesOfTheDensityOfIsolated

/-- At fixed pit radius, the derivative of the mean number of isolated pits per area with respect to the defect density n is (1 − 4πr²n)·exp(−4πr²n). -/
theorem deriv_isolated_pit_density_wrt_defect_density (n r : ℝ) (hn : 0 < n) (hr : 0 < r) :
    deriv (fun n ↦ n * exp ((-4) * π * r ^ 2 * n)) n = (1 - 4 * π * r ^ 2 * n) * exp ((-4) * π * r ^ 2 * n) := by
  have hder : HasDerivAt (fun n ↦ n * exp ((-4) * π * r ^ 2 * n)) _ n :=
    (hasDerivAt_id' _).fun_mul ((hasDerivAt_id' _).const_mul ((-4) * π * r ^ 2)).exp
  rw [hder.deriv]
  ring

/-- At fixed defect density, the derivative of the mean number of isolated pits per area with respect to the pit radius r is −8πrn times that mean number itself. -/
theorem deriv_isolated_pit_density_wrt_pit_radius (n r : ℝ) (hn : 0 < n) (hr : 0 < r) :
    deriv (fun r ↦ n * exp ((-4) * π * r ^ 2 * n)) r = (-8) * π * r * n * n * exp ((-4) * π * r ^ 2 * n) := by
  have hder : HasDerivAt (fun r ↦ n * exp ((-4) * π * r ^ 2 * n)) _ r :=
    ((((hasDerivAt_id' _).fun_pow 2).const_mul ((-4) * π)).mul_const n).exp.const_mul n
  rw [hder.deriv]
  ring

end DerivativesOfTheDensityOfIsolated
